import Mathlib

/-!
# Step response of a thermal time constant in logarithmic time

A heat source in a package is switched on at time t = 0 with constant power, with all temperatures initially equal to the ambient temperature. Heat capacities, thermal conductances and the ambient temperature are constant. The temperature rise of the source per unit power is then a superposition of terms R·(1 − exp(−t/τ)), each with a time constant τ and a thermal resistance R. The theorems concern a single such term divided by R. The variable x is the logarithmic time ln(t/τ), so that exp x = t/τ. The function 1 − exp(−exp x) is the normalized step response, and exp(x − exp x) is its slope with respect to x.
-/

open Real

namespace StepResponseOfAThermalTime

/-- The derivative of the normalized step response 1 − exp(−exp x) with respect to the logarithmic time x is exp(x − exp x). -/
theorem deriv_step_response_log_time (x : ℝ) :
    deriv (fun x ↦ 1 - exp (-exp x)) x = exp (x - exp x) := by
  have hder : HasDerivAt (fun x ↦ 1 - exp (-exp x)) _ x :=
    (hasDerivAt_id' _).exp.fun_neg.exp.const_sub 1
  rw [hder.deriv]
  simp only [Real.exp_add, Real.exp_sub, Real.exp_neg]
  field_simp

/-- The derivative of the slope exp(x − exp x) with respect to the logarithmic time x is the slope itself times 1 − exp x. -/
theorem deriv_log_time_slope (x : ℝ) :
    deriv (fun x ↦ exp (x - exp x)) x = exp (x - exp x) * (1 - exp x) := by
  have hder : HasDerivAt (fun x ↦ exp (x - exp x)) _ x :=
    ((hasDerivAt_id' _).fun_sub (hasDerivAt_id' _).exp).exp
  rw [hder.deriv]
  ring

end StepResponseOfAThermalTime
